import Mathlib

/-!
# Surface transfer doping of diamond: acceptor occupation and hole depth profile

Acceptors on diamond take electrons from the valence band, leaving holes beneath the surface. In a mean field, each acceptor is independent and in equilibrium at temperature T and Fermi level E_F. It is either neutral, with degeneracy g1, or holds one extra electron at level E_A, with degeneracy g2. With u = (E_F − E_A)/kT, where k is Boltzmann's constant, its grand partition function is g1 + g2·exp(u).

In one model, all holes occupy a single subband with the normalised Fang–Howard trial function, proportional to depth × exp(−b·depth/2), where b is an inverse length. The variable z in the second theorem is the dimensionless depth, b times the distance below the surface. The fraction of holes lying deeper is Q = exp(−z)·(1 + z + z²/2), and the field energy in the diamond is proportional to the integral of Q².
-/

open Real

namespace SurfaceTransferDopingOfDiamondAcceptor

/-- For positive degeneracies, the derivative with respect to u of the logarithm of an acceptor's grand partition function equals 1/(1 + (g1/g2)·exp(−u)), the probability that the acceptor is charged. -/
theorem deriv_log_partition_function_eq_charged_probability (g1 g2 u : ℝ) (hg1 : 0 < g1) (hg2 : 0 < g2) :
    deriv (fun u ↦ log (g1 + g2 * exp u)) u = 1 / (1 + g1 / g2 * exp (-u)) := by
  have hder : HasDerivAt (fun u ↦ log (g1 + g2 * exp u)) _ u :=
    (((hasDerivAt_id' _).exp.const_mul g2).const_add g1).log (by positivity)
  rw [hder.deriv]
  simp only [Real.exp_add, Real.exp_sub, Real.exp_neg]
  field_simp
  ring

/-- At dimensionless depth z > 0, the square of the polynomial factor 1 + z + z²/2 in the fraction Q of deeper-lying holes expands to 1 + 2z + 2z² + z³ + z⁴/4. -/
theorem deeper_hole_fraction_polynomial_squared (z : ℝ) (hz : 0 < z) :
    (1 + z + z ^ 2 / 2) ^ 2 = 1 + 2 * z + 2 * z ^ 2 + z ^ 3 + z ^ 4 / 4 := by
  ring

end SurfaceTransferDopingOfDiamondAcceptor
